import Mathlib

/-!
# Stability of an active via bottom during nickel filling

Nickel fills a via from the bottom up. The side walls are saturated with suppressor and take up none. On the flat bottom, suppressor adsorbs on free sites without desorbing, and metal growing on free sites buries it. th is the covered fraction of the bottom's sites. f is the burial frequency per adsorbed molecule on a bare bottom, divided by the adsorption frequency of a free site in bulk solution.

Suppressor diffuses through a column of length Z, the via depth plus the boundary layer thickness; y is the height above the bottom. Active steady states have the scaled column length λ = ZkG/D = (1 − f·th)/(f·th·(1 − th)), with diffusion coefficient D, adsorption rate constant k and full coverage G (moles per area). They are stable where S = 1 + λ − 2λ·th is positive. For a small disturbance growing as exp(σt), q = √(σ/D).
-/

open Real

namespace StabilityOfAnActiveViaBottom

/-- The concentration disturbance, scaled to 1 at the bottom, decreases with height there at the rate q / tanh(qZ) per unit length. -/
theorem disturbance_gradient_at_bottom (q Z : ℝ) (hq : 0 < q) (hZ : 0 < Z) :
    -deriv (fun y ↦ sinh (q * (Z - y)) / sinh (q * Z)) 0 = q / tanh (q * Z) := by
  have hder : HasDerivAt (fun y ↦ sinh (q * (Z - y)) / sinh (q * Z)) _ 0 :=
    (((hasDerivAt_id' _).const_sub Z).const_mul q).sinh.div_const (sinh (q * Z))
  rw [hder.deriv]
  simp only [Real.sinh_eq, Real.cosh_eq, Real.tanh_eq_sinh_div_cosh]
  field_simp
  ring

/-- For the scaled column length λ of an active steady state, the stability quantity S equals (1 − 2th + f·th²) / (f·th·(1 − th)). -/
theorem stability_quantity_on_steady_curve (th f : ℝ) (hth : 0 < th) (hf : 0 < f) (hne : f * th * (1 - th) ≠ 0) :
    1 + (1 - f * th) / (f * th * (1 - th)) - 2 * ((1 - f * th) / (f * th * (1 - th))) * th = (1 - 2 * th + f * th ^ 2) / (f * th * (1 - th)) := by
  grind

/-- Along the curve of active steady states at fixed f, the derivative of the scaled column length λ with respect to the coverage th is −(1 − 2th + f·th²) / (f·th²·(1 − th)²). -/
theorem deriv_steady_column_length_wrt_coverage (th f : ℝ) (hth : 0 < th) (hf : 0 < f) (hne : f * th * (1 - th) ≠ 0)
    (hne1 : f * th ^ 2 * (1 - th) ^ 2 ≠ 0) :
    deriv (fun th ↦ (1 - f * th) / (f * th * (1 - th))) th = (-(1 - 2 * th + f * th ^ 2)) / (f * th ^ 2 * (1 - th) ^ 2) := by
  have hder : HasDerivAt (fun th ↦ (1 - f * th) / (f * th * (1 - th))) _ th :=
    (((hasDerivAt_id' _).const_mul f).const_sub 1).fun_div (((hasDerivAt_id' _).const_mul f).fun_mul ((hasDerivAt_id' _).const_sub 1)) hne
  rw [hder.deriv]
  field_simp
  ring

end StabilityOfAnActiveViaBottom
